import Mathlib

/-!
# Silicon content of an aluminium melt during regrowth on a silicon wafer

An aluminium melt with a little boron lies on a silicon wafer. It is uniform and saturated with silicon at the peak temperature. On cooling, it rejects silicon, which regrows on the wafer as a flat layer. All silicon in the melt comes from the wafer, and the aluminium mass M per area of the melt is taken as constant.

The symbol f is silicon's share of the combined aluminium and silicon mass in the melt, and a is this share at the peak temperature. The symbol s is the regrown silicon mass per area divided by M, so s = ρx/M, where ρ is the density of silicon and x the regrown thickness, measured from the deepest melt boundary.
-/

open Real

namespace SiliconContentOfAnAluminiumMelt

/-- When regrowth lowers the silicon-to-aluminium mass ratio of the melt from a/(1 − a) by s, silicon's mass share falls from a by (1 − a)ξ/(1 − ξ), with ξ = (1 − a)s. -/
theorem silicon_share_drop_after_regrowth (a s : ℝ) (ha : 0 < a) (hs : 0 < s) (hne : 1 + a / (1 - a) - s ≠ 0) (hne1 : 1 - a ≠ 0)
    (hne2 : 1 - (1 - a) * s ≠ 0) :
    a - (a / (1 - a) - s) / (1 + a / (1 - a) - s) = (1 - a) * ((1 - a) * s) / (1 - (1 - a) * s) := by
  grind

/-- The derivative of −f − ln(1 − f) with respect to silicon's mass share f is f/(1 − f), the silicon-to-aluminium mass ratio of the melt. -/
theorem deriv_eq_silicon_aluminium_mass_ratio (f : ℝ) (hf : 0 < f) (hne : 1 - f ≠ 0) :
    deriv (fun f ↦ (-f) - log (1 - f)) f = f / (1 - f) := by
  have hder : HasDerivAt (fun f ↦ (-f) - log (1 - f)) _ f :=
    (hasDerivAt_id' _).fun_neg.fun_sub (((hasDerivAt_id' _).const_sub 1).log hne)
  rw [hder.deriv]
  field_simp
  ring

end SiliconContentOfAnAluminiumMelt
